import Mathlib

/-!
# Rotational recoil of a water molecule after O 1s electron emission

An O 1s electron leaves a free H₂O molecule and suddenly transfers momentum q to the oxygen atom. Nuclear motion is classical, and the atoms start at their equilibrium positions, at rest relative to the centre of mass. The masses are a for oxygen, b for each hydrogen and Mt for the molecule, with st = a/Mt. Along the symmetry axis, the oxygen lies z from the hydrogens' midpoint and dd from the centre of mass; w is half the H–H distance. Through the centre of mass, Ione is the moment of inertia about the axis parallel to the H–H line, and Itwo that about the axis perpendicular to the molecular plane. Internal motion takes (q²/2)(1/a − 1/Mt). Rotation takes q²·dd²/(2·Ione) for q out of the plane and q²·dd²/(2·Itwo) for q parallel to the H–H line; ft is the rotational fraction in the latter case.
-/

open Real

namespace RotationalRecoilOfAWaterMolecule

/-- The moment of inertia of the molecule about the axis through its centre of mass parallel to the H–H line is 2·b·a·z²/Mt. -/
theorem inertia_about_axis_parallel_to_hydrogen_line (a b z Mt dd Ione : ℝ) (ha : 0 < a) (hb : 0 < b) (hz : 0 < z) (eMt : Mt = a + 2 * b)
    (edd : dd = 2 * b * z / Mt) (eIone : Ione = a * dd ^ 2 + 2 * b * (z - dd) ^ 2) :
    Ione = 2 * b * a * z ^ 2 / Mt := by
  subst eIone edd eMt
  field_simp
  ring

/-- For a momentum transfer out of the molecular plane, the rotational energy per q²/2, dd²/Ione, equals the internal energy per q²/2, 1/a − 1/Mt. -/
theorem out_of_plane_rotational_coefficient_eq_internal (a b z Mt dd Ione : ℝ) (ha : 0 < a) (hb : 0 < b) (hz : 0 < z) (hne : Ione ≠ 0)
    (eMt : Mt = a + 2 * b) (edd : dd = 2 * b * z / Mt)
    (eIone : Ione = a * dd ^ 2 + 2 * b * (z - dd) ^ 2) :
    dd ^ 2 / Ione = 1 / a - 1 / Mt := by
  subst eIone edd eMt
  field_simp
  ring

/-- For a momentum transfer parallel to the H–H line, the rotational energy per q²/2, dd²/Itwo, is the fraction ft = st/(st + w²/z²) of the internal energy per q²/2, 1/a − 1/Mt. -/
theorem sideways_rotational_coefficient_eq_fraction_of_internal (a b z w Mt dd Ione Itwo st ft : ℝ) (ha : 0 < a) (hb : 0 < b) (hz : 0 < z) (hw : 0 < w)
    (hne : Itwo ≠ 0) (eMt : Mt = a + 2 * b) (edd : dd = 2 * b * z / Mt)
    (eIone : Ione = a * dd ^ 2 + 2 * b * (z - dd) ^ 2) (eItwo : Itwo = Ione + 2 * b * w ^ 2)
    (est : st = a / Mt) (eft : ft = st / (st + w ^ 2 / z ^ 2)) :
    dd ^ 2 / Itwo = (1 / a - 1 / Mt) * ft := by
  subst eft est eItwo eIone edd eMt
  field_simp
  ring

end RotationalRecoilOfAWaterMolecule
